import Mathlib

/-!
# Step height of locally oxidised silicon and the effect of an inverted volume ratio

A silicon wafer is oxidised to SiO₂ through a window in a mask. The film is planar, sharply bounded and laterally constrained, every silicon atom taken from the substrate stays in the film, and each phase has a uniform density, that of the substrate being unchanged by growth.

In the theorems, a is the volume per silicon atom in the substrate, b the volume per silicon atom in the oxide, and t the oxide film thickness, all positive. The volume-expansion ratio is β = b/a. Conservation of silicon gives the consumed silicon thickness t·a/b. The step height, the height of the oxide surface above the protected silicon, is the film thickness minus the consumed thickness, (1 − a/b)·t. Inverting the ratio by mistake gives the wrong consumed thickness t·b/a and the wrong step height t − t·b/a.
-/

open Real

namespace StepHeightOfLocallyOxidisedSilicon

/-- The step height (1 − 1/β)·t equals β − 1 times the consumed silicon thickness t·a/b, where β = b/a. -/
theorem step_height_in_terms_of_consumed_thickness (a b t : ℝ) (ha : 0 < a) (hb : 0 < b) (ht : 0 < t) :
    (1 - a / b) * t = (b / a - 1) * (t * a / b) := by
  field_simp

/-- The wrong step height t − t·b/a, obtained with the inverted ratio, equals −β times the correct step height (1 − a/b)·t, where β = b/a. -/
theorem inverted_ratio_step_eq_neg_expansion_ratio_mul_step (a b t : ℝ) (ha : 0 < a) (hb : 0 < b) (ht : 0 < t) :
    t - t * b / a = (-(b / a)) * (1 - a / b) * t := by
  field_simp
  ring

end StepHeightOfLocallyOxidisedSilicon
